import Mathlib

/-!
# Net flux of atoms to a partly reactive wall

Dilute atoms of mass m diffuse steadily through a gas (x < 0) at temperature T to a wall at x = 0, which removes arriving atoms with probability g. Velocity u and net flux G count positive toward the wall. Collisions at constant frequency nu restore the normalised Maxwellian phi, with cs = √(k_B·T/m) and mean speed vb = cs·√(8/π). The density is nw + grad·x; flin is the corresponding velocity distribution and fw its wall value. Taken as given are Fick's law, G = −(cs²/nu)·grad, and the net flux from the wall balance, Gres = g/(1−g/2)·nw·vb/4. Gscaled is the arriving flux Gres/g divided by nw·vb. nratio is the local wall density divided by nw when atoms arrive according to fw and leave diffusely; their mean inverse normal speeds are taken as s₊ = (2/vb)·[1−g·(1/2−1/π)] and s₋ = 2/vb respectively.
-/

open Real

namespace NetFluxOfAtomsToA

/-- The distribution flin = phi·(nw + grad·x − u·grad/nu) satisfies the steady kinetic equation u·∂flin/∂x = nu·(n·phi − flin), with nw + grad·x inserted for the density n. -/
theorem linear_profile_satisfies_kinetic_equation (u x grad cs nu nw phi flin : ℝ) (hcs : 0 < cs) (hnu : 0 < nu) (hnw : 0 < nw)
    (ephi : phi = exp ((-u ^ 2) / (2 * cs ^ 2)) / (√(2 * π) * cs))
    (eflin : flin = phi * (nw + grad * x - u * grad / nu)) :
    u * deriv (fun x ↦ exp ((-u ^ 2) / (2 * cs ^ 2)) / (√(2 * π) * cs) * (nw + grad * x - u * grad / nu)) x = nu * ((nw + grad * x) * phi - flin) := by
  subst eflin ephi
  have hder : HasDerivAt (fun x ↦ exp ((-u ^ 2) / (2 * cs ^ 2)) / (√(2 * π) * cs) * (nw + grad * x - u * grad / nu)) _ x :=
    ((((hasDerivAt_id' _).const_mul grad).const_add nw).sub_const (u * grad / nu)).const_mul (exp ((-u ^ 2) / (2 * cs ^ 2)) / (√(2 * π) * cs))
  rw [hder.deriv]
  field_simp
  ring

/-- With the gradient grad = −G·nu/cs² from Fick's law, the linear solution at x = 0 equals fw = phi·(nw + u·G/cs²), which does not contain the collision frequency. -/
theorem wall_distribution_in_terms_of_net_flux (u cs nu nw G phi fw : ℝ) (hcs : 0 < cs) (hnu : 0 < nu) (hnw : 0 < nw) (hG : 0 < G)
    (ephi : phi = exp ((-u ^ 2) / (2 * cs ^ 2)) / (√(2 * π) * cs))
    (efw : fw = phi * (nw + u * G / cs ^ 2)) :
    exp ((-u ^ 2) / (2 * cs ^ 2)) / (√(2 * π) * cs) * (nw + (-G) * nu / cs ^ 2 * 0 - u * ((-G) * nu / cs ^ 2) / nu) = fw := by
  subst efw ephi
  field_simp
  ring

/-- For the net flux Gres = g/(1 − g/2)·nw·vb/4, the arriving flux Gres/g divided by nw·vb equals 1/(2·(2 − g)). -/
theorem scaled_arriving_flux (cs nw g vb Gres Gscaled : ℝ) (hcs : 0 < cs) (hnw : 0 < nw) (hg : 0 < g)
    (hne : 1 - g / 2 ≠ 0) (hne1 : 2 * (2 - g) ≠ 0) (evb : vb = cs * √(8 / π))
    (eGres : Gres = g / (1 - g / 2) * nw * vb / 4) (eGscaled : Gscaled = 1 / (2 * (2 - g))) :
    Gres / (g * nw * vb) = Gscaled := by
  subst eGscaled eGres evb
  field_simp
  ring

/-- At g = 1 the net flux formula g/(1 − g/2)·nw·vb/4 gives nw·vb/2. -/
theorem net_flux_at_fully_absorbing_wall (cs nw vb : ℝ) (hcs : 0 < cs) (hnw : 0 < nw) (evb : vb = cs * √(8 / π)) :
    1 / (1 - 1 / 2) * nw * (cs * √(8 / π)) / 4 = nw * vb / 2 := by
  subst evb
  ring

/-- With G given by the net flux formula at g = 1, the speed nw·cs²/G equals π·vb/4. This is the speed of leaving atoms at which the factor nw + u·G/cs² in fw changes sign. -/
theorem sign_change_speed_at_fully_absorbing_wall (cs nw vb : ℝ) (hcs : 0 < cs) (hnw : 0 < nw)
    (hne : 1 / (1 - 1 / 2) * nw * (cs * √(8 / π)) / 4 ≠ 0) (evb : vb = cs * √(8 / π)) :
    nw * cs ^ 2 / (1 / (1 - 1 / 2) * nw * (cs * √(8 / π)) / 4) = π * vb / 4 := by
  subst evb
  grind

/-- With Gscaled = 1/(2·(2 − g)) and the given mean inverse speeds s₊ and s₋, the local density ratio Gscaled·vb·[s₊ + (1 − g)·s₋] equals 1 − (1/2 − 1/π)·g/(2 − g). -/
theorem local_density_ratio_with_diffuse_emission (g Gscaled nratio : ℝ) (hg : 0 < g) (hne : 2 * (2 - g) ≠ 0) (hne1 : 2 - g ≠ 0)
    (eGscaled : Gscaled = 1 / (2 * (2 - g)))
    (enratio : nratio = 1 - (1 / 2 - 1 / π) * g / (2 - g)) :
    Gscaled * (2 * (1 - g * (1 / 2 - 1 / π)) + 2 * (1 - g)) = nratio := by
  subst enratio eGscaled
  field_simp
  ring

end NetFluxOfAtomsToA
